import Mathlib

/-!
# A driven harmonic oscillator in the velocity, length and Kramers–Henneberger forms

A particle (charge q, mass `mass`) in a harmonic potential of angular frequency Om is driven, in the dipole approximation, by the field Ef = Es·cos(w·t) with vector potential Av = −(Es/w)·sin(w·t); t is time and w ≠ Om. A free charge's displacement is al = −q·Es·cos(w·t)/(mass·w²), with time derivative ald. The ponderomotive energy is Us = q²·Es²/(4·mass·w²), and eta = w²/(Om²−w²).

In the velocity, length and Kramers–Henneberger (KH) forms (suffixes V, L, K), the Floquet states are oscillator eigenstates with displacement X, mean canonical momentum P (PV, PL, PK) and additional phase S/ħ, where S = Us·(b·t + g·sin(2·w·t)/(2·w)). The expressions for X, P and g (gV, gL, gK) are taken as given. In the velocity and length forms X = −eta·al and b = eta; in the KH form X is XK = −(1+eta)·al. The quasienergy shift is −b·Us.
-/

open Real

namespace ADrivenHarmonicOscillatorInThe

/-- Minus the time derivative of the vector potential −(Es/w)·sin(w·t) is the electric field Es·cos(w·t). -/
theorem field_eq_neg_deriv_vector_potential (t w Es Ef : ℝ) (hw : 0 < w) (hEs : 0 < Es) (eEf : Ef = Es * cos (w * t)) :
    -deriv (fun t ↦ (-Es) / w * sin (w * t)) t = Ef := by
  subst eEf
  have hder : HasDerivAt (fun t ↦ (-Es) / w * sin (w * t)) _ t :=
    ((hasDerivAt_id' _).const_mul w).sin.const_mul ((-Es) / w)
  rw [hder.deriv]
  field_simp

/-- The time derivative of the free charge's displacement equals −q·Av/mass. -/
theorem quiver_velocity_eq_neg_charge_mul_vector_potential_div_mass (t q mass w Es Av ald : ℝ) (hmass : 0 < mass) (hw : 0 < w) (hEs : 0 < Es)
    (eAv : Av = (-Es) / w * sin (w * t))
    (eald : ald = deriv (fun t ↦ (-q) * Es / (mass * w ^ 2) * cos (w * t)) t) :
    ald = (-q) * Av / mass := by
  subst eald eAv
  have hder : HasDerivAt (fun t ↦ (-q) * Es / (mass * w ^ 2) * cos (w * t)) _ t :=
    ((hasDerivAt_id' _).const_mul w).cos.const_mul ((-q) * Es / (mass * w ^ 2))
  rw [hder.deriv]
  field_simp

/-- The mass times the squared quiver velocity equals four times the ponderomotive energy times sin²(w·t). -/
theorem mass_mul_quiver_velocity_sq (t q mass w Es Us ald : ℝ) (hmass : 0 < mass) (hw : 0 < w) (hEs : 0 < Es)
    (eUs : Us = q ^ 2 * Es ^ 2 / (4 * mass * w ^ 2))
    (eald : ald = deriv (fun t ↦ (-q) * Es / (mass * w ^ 2) * cos (w * t)) t) :
    mass * ald ^ 2 = 4 * Us * (sin (w * t)) ^ 2 := by
  subst eald eUs
  have hder : HasDerivAt (fun t ↦ (-q) * Es / (mass * w ^ 2) * cos (w * t)) _ t :=
    ((hasDerivAt_id' _).const_mul w).cos.const_mul ((-q) * Es / (mass * w ^ 2))
  rw [hder.deriv]
  field_simp

/-- The product of the mass, w² and the squared quiver displacement equals four times the ponderomotive energy times cos²(w·t). -/
theorem mass_mul_freq_sq_mul_quiver_displacement_sq (t q mass w Es Us al : ℝ) (hmass : 0 < mass) (hw : 0 < w) (hEs : 0 < Es)
    (eUs : Us = q ^ 2 * Es ^ 2 / (4 * mass * w ^ 2))
    (eal : al = (-q) * Es / (mass * w ^ 2) * cos (w * t)) :
    mass * w ^ 2 * al ^ 2 = 4 * Us * (cos (w * t)) ^ 2 := by
  subst eal eUs
  field_simp

/-- In the velocity form, the displacement X = −eta·al and the momentum PV = −(1+eta)·mass·ald satisfy dX/dt = PV/mass + ald. -/
theorem velocity_form_displacement_equation (t q mass w Es Om ald eta PV : ℝ) (hmass : 0 < mass) (hw : 0 < w) (hEs : 0 < Es)
    (hOm : 0 < Om) (hne : Om ^ 2 - w ^ 2 ≠ 0)
    (eald : ald = deriv (fun t ↦ (-q) * Es / (mass * w ^ 2) * cos (w * t)) t)
    (eeta : eta = w ^ 2 / (Om ^ 2 - w ^ 2)) (ePV : PV = (-(1 + eta)) * mass * ald) :
    deriv (fun t ↦ (-(w ^ 2 / (Om ^ 2 - w ^ 2))) * ((-q) * Es / (mass * w ^ 2) * cos (w * t))) t = PV / mass + ald := by
  subst ePV eeta eald
  have hder1 : HasDerivAt (fun t ↦ (-(w ^ 2 / (Om ^ 2 - w ^ 2))) * ((-q) * Es / (mass * w ^ 2) * cos (w * t))) _ t :=
    (((hasDerivAt_id' _).const_mul w).cos.const_mul ((-q) * Es / (mass * w ^ 2))).const_mul (-(w ^ 2 / (Om ^ 2 - w ^ 2)))
  have hder2 : HasDerivAt (fun t ↦ (-q) * Es / (mass * w ^ 2) * cos (w * t)) _ t :=
    ((hasDerivAt_id' _).const_mul w).cos.const_mul ((-q) * Es / (mass * w ^ 2))
  rw [hder1.deriv, hder2.deriv]
  field_simp
  ring

/-- In the length form, the displacement X = −eta·al and the momentum PL = −eta·mass·ald satisfy dX/dt = PL/mass. -/
theorem length_form_displacement_equation (t q mass w Es Om ald eta PL : ℝ) (hmass : 0 < mass) (hw : 0 < w) (hEs : 0 < Es)
    (hOm : 0 < Om) (hne : Om ^ 2 - w ^ 2 ≠ 0)
    (eald : ald = deriv (fun t ↦ (-q) * Es / (mass * w ^ 2) * cos (w * t)) t)
    (eeta : eta = w ^ 2 / (Om ^ 2 - w ^ 2)) (ePL : PL = (-eta) * mass * ald) :
    deriv (fun t ↦ (-(w ^ 2 / (Om ^ 2 - w ^ 2))) * ((-q) * Es / (mass * w ^ 2) * cos (w * t))) t = PL / mass := by
  subst ePL eeta eald
  have hder1 : HasDerivAt (fun t ↦ (-(w ^ 2 / (Om ^ 2 - w ^ 2))) * ((-q) * Es / (mass * w ^ 2) * cos (w * t))) _ t :=
    (((hasDerivAt_id' _).const_mul w).cos.const_mul ((-q) * Es / (mass * w ^ 2))).const_mul (-(w ^ 2 / (Om ^ 2 - w ^ 2)))
  have hder2 : HasDerivAt (fun t ↦ (-q) * Es / (mass * w ^ 2) * cos (w * t)) _ t :=
    ((hasDerivAt_id' _).const_mul w).cos.const_mul ((-q) * Es / (mass * w ^ 2))
  rw [hder1.deriv, hder2.deriv]
  field_simp

/-- In the KH form, the displacement X = −(1+eta)·al and the momentum PK = −(1+eta)·mass·ald satisfy dX/dt = PK/mass. -/
theorem kh_form_displacement_equation (t q mass w Es Om ald eta PK : ℝ) (hmass : 0 < mass) (hw : 0 < w) (hEs : 0 < Es)
    (hOm : 0 < Om) (hne : Om ^ 2 - w ^ 2 ≠ 0)
    (eald : ald = deriv (fun t ↦ (-q) * Es / (mass * w ^ 2) * cos (w * t)) t)
    (eeta : eta = w ^ 2 / (Om ^ 2 - w ^ 2)) (ePK : PK = (-(1 + eta)) * mass * ald) :
    deriv (fun t ↦ (-(1 + w ^ 2 / (Om ^ 2 - w ^ 2))) * ((-q) * Es / (mass * w ^ 2) * cos (w * t))) t = PK / mass := by
  subst ePK eeta eald
  have hder1 : HasDerivAt (fun t ↦ (-(1 + w ^ 2 / (Om ^ 2 - w ^ 2))) * ((-q) * Es / (mass * w ^ 2) * cos (w * t))) _ t :=
    (((hasDerivAt_id' _).const_mul w).cos.const_mul ((-q) * Es / (mass * w ^ 2))).const_mul (-(1 + w ^ 2 / (Om ^ 2 - w ^ 2)))
  have hder2 : HasDerivAt (fun t ↦ (-q) * Es / (mass * w ^ 2) * cos (w * t)) _ t :=
    ((hasDerivAt_id' _).const_mul w).cos.const_mul ((-q) * Es / (mass * w ^ 2))
  rw [hder1.deriv, hder2.deriv]
  field_simp

/-- The coefficient of the oscillating phase term in the length form, gL = eta·(1−2·eta), minus that in the velocity form, gV = −eta·(3+2·eta), equals 4·eta. -/
theorem phase_coefficient_length_sub_velocity (w Om eta gL gV : ℝ) (hw : 0 < w) (hOm : 0 < Om) (hne : Om ^ 2 - w ^ 2 ≠ 0)
    (eeta : eta = w ^ 2 / (Om ^ 2 - w ^ 2)) (egL : gL = eta * (1 - 2 * eta))
    (egV : gV = (-eta) * (3 + 2 * eta)) :
    gL - gV = 4 * eta := by
  subst egV egL eeta
  ring

/-- The coefficient of the oscillating phase term in the KH form, gK = −(1+eta)·(1+2·eta), minus that in the velocity form, gV = −eta·(3+2·eta), equals −1. -/
theorem phase_coefficient_kh_sub_velocity (w Om eta gK gV : ℝ) (hw : 0 < w) (hOm : 0 < Om) (hne : Om ^ 2 - w ^ 2 ≠ 0)
    (eeta : eta = w ^ 2 / (Om ^ 2 - w ^ 2)) (egK : gK = (-(1 + eta)) * (1 + 2 * eta))
    (egV : gV = (-eta) * (3 + 2 * eta)) :
    gK - gV = -1 := by
  subst egV egK eeta
  ring

/-- The product eta·Us, which is minus the quasienergy shift in the velocity and length forms, equals q²·Es²/(4·mass·(Om²−w²)). -/
theorem eta_mul_ponderomotive_energy (q mass w Es Om Us eta : ℝ) (hmass : 0 < mass) (hw : 0 < w) (hEs : 0 < Es) (hOm : 0 < Om)
    (hne : Om ^ 2 - w ^ 2 ≠ 0) (hne1 : 4 * mass * (Om ^ 2 - w ^ 2) ≠ 0)
    (eUs : Us = q ^ 2 * Es ^ 2 / (4 * mass * w ^ 2)) (eeta : eta = w ^ 2 / (Om ^ 2 - w ^ 2)) :
    eta * Us = q ^ 2 * Es ^ 2 / (4 * mass * (Om ^ 2 - w ^ 2)) := by
  subst eeta eUs
  field_simp

/-- The KH displacement XK plus the free charge's displacement al equals −eta·al, the displacement in the velocity and length forms. -/
theorem kh_displacement_add_quiver_eq_lab_displacement (t q mass w Es Om al eta XK : ℝ) (hmass : 0 < mass) (hw : 0 < w) (hEs : 0 < Es)
    (hOm : 0 < Om) (hne : Om ^ 2 - w ^ 2 ≠ 0)
    (eal : al = (-q) * Es / (mass * w ^ 2) * cos (w * t))
    (eeta : eta = w ^ 2 / (Om ^ 2 - w ^ 2)) (eXK : XK = (-(1 + eta)) * al) :
    XK + al = (-eta) * al := by
  subst eXK eeta eal
  ring

end ADrivenHarmonicOscillatorInThe
